import Mathlib

/-!
# Sensitivity of the Coulomb pseudopotential μ* to the bare repulsion and to the cutoff ratio

Consider isotropic singlet Cooper pairs in an electron gas with Thomas–Fermi screening, described by the BCS gap equation. A constant Coulomb repulsion acts within the energy E_B of the Fermi level, where the density of states is taken as constant. A constant phonon attraction acts within the smaller energy E_c = ħω_c. For k_B·T_c ≪ E_c, the repulsion enters the transition temperature T_c through μ* = μ/(1 + μL). The theorems take this expression as given and differentiate it.

The symbol w is the dimensionless repulsion μ = N(0)⟨V⟩: the density of states per volume for one spin direction, times the Fermi-surface average of the screened interaction. The symbol Lg is the logarithm L = ln(E_B/E_c). Both are positive, and w/(1 + w·Lg) is μ*.
-/

open Real

namespace SensitivityOfTheCoulombPseudopotentialTo

/-- At fixed L > 0, the derivative of μ* = μ/(1 + μL) with respect to the repulsion μ > 0 is 1/(1 + μL)², that is, (μ*/μ)². -/
theorem deriv_mu_star_wrt_repulsion (w Lg : ℝ) (hw : 0 < w) (hLg : 0 < Lg) :
    deriv (fun w ↦ w / (1 + w * Lg)) w = 1 / (1 + w * Lg) ^ 2 := by
  have hder : HasDerivAt (fun w ↦ w / (1 + w * Lg)) _ w :=
    (hasDerivAt_id' _).fun_div (((hasDerivAt_id' _).mul_const Lg).const_add 1) (by positivity)
  rw [hder.deriv]
  ring

/-- At fixed μ > 0, the derivative of μ* = μ/(1 + μL) with respect to the logarithm of the cutoff ratio, L = ln(E_B/E_c) > 0, is −(μ*)². -/
theorem deriv_mu_star_wrt_log_cutoff_ratio (w Lg : ℝ) (hw : 0 < w) (hLg : 0 < Lg) :
    deriv (fun Lg ↦ w / (1 + w * Lg)) Lg = -(w / (1 + w * Lg)) ^ 2 := by
  have hder : HasDerivAt (fun Lg ↦ w / (1 + w * Lg)) _ Lg :=
    (hasDerivAt_const _ w).fun_div (((hasDerivAt_id' _).const_mul w).const_add 1) (by positivity)
  rw [hder.deriv]
  field_simp
  ring

end SensitivityOfTheCoulombPseudopotentialTo
